import Mathlib

/-!
# Freezing and melting in pores: core geometry and the evaluation of two slits

Water in a pore freezes to an ice core, leaving a liquid layer of constant thickness tl on each wall. Premises: freezing occurs where the core's grand potential relative to the liquid-filled pore is zero, melting where its derivative with respect to core volume is zero. r is the radius of a spherical or cylindrical core, len the cylinder's length. In a slit between parallel plates, rim neglected, S is the plate area and w, w1, w2 are core thicknesses (plate separation minus 2·tl). g is the ice–liquid interface energy, vm the molar volume of ice, Lh the molar heat of melting, Tb the bulk melting temperature, T the temperature and k = g·vm·Tb/Lh. For two slits, a and b are the loop widths (melting minus freezing temperature), p and q the plate separations, and fK is k calculated from these four.
-/

open Real

namespace FreezingAndMeltingInPoresCore

/-- The ratio of surface to volume of a spherical core of radius r is 3/r. -/
theorem sphere_area_div_volume (r : ℝ) (hr : 0 < r) :
    4 * π * r ^ 2 / (4 * π * r ^ 3 / 3) = 3 / r := by
  field_simp

/-- The ratio of lateral surface to volume of a cylindrical core of radius r is 2/r. -/
theorem cylinder_lateral_area_div_volume (r len : ℝ) (hr : 0 < r) (hlen : 0 < len) :
    2 * π * r * len / (π * r ^ 2 * len) = 2 / r := by
  field_simp

/-- When the radius of a cylindrical core changes at fixed length, the rate of change of its lateral surface divided by that of its volume is 1/r. -/
theorem cylinder_area_deriv_div_volume_deriv (r len : ℝ) (hr : 0 < r) (hlen : 0 < len) (hne : deriv (fun r ↦ π * r ^ 2 * len) r ≠ 0) :
    deriv (fun r ↦ 2 * π * r * len) r / deriv (fun r ↦ π * r ^ 2 * len) r = 1 / r := by
  have hder1 : HasDerivAt (fun r ↦ 2 * π * r * len) _ r :=
    ((hasDerivAt_id' _).const_mul (2 * π)).mul_const len
  have hder2 : HasDerivAt (fun r ↦ π * r ^ 2 * len) _ r :=
    (((hasDerivAt_id' _).fun_pow 2).const_mul π).mul_const len
  rw [hder1.deriv, hder2.deriv]
  field_simp
  ring

/-- At a temperature 2k/w below the bulk melting temperature, the bulk term in the grand potential of a slit core is equal in size to the interface energy 2·g·S of its two faces. -/
theorem slit_bulk_term_eq_interface_energy (w S g vm Lh Tb : ℝ) (hw : 0 < w) (hS : 0 < S) (hg : 0 < g) (hvm : 0 < vm) (hLh : 0 < Lh)
    (hTb : 0 < Tb) :
    S * w * (Lh / vm) * (2 * (g * vm * Tb / Lh) / w) / Tb = 2 * g * S := by
  field_simp

/-- The derivative of a slit core's grand potential with respect to its thickness w, at fixed plate area and temperature, is −(Lh/vm)·S·(Tb − T)/Tb. -/
theorem slit_grand_potential_deriv_thickness (w S g vm Lh Tb T : ℝ) (hw : 0 < w) (hS : 0 < S) (hg : 0 < g) (hvm : 0 < vm)
    (hLh : 0 < Lh) (hTb : 0 < Tb) (hT : 0 < T) :
    deriv (fun w ↦ 2 * g * S - Lh / vm * (Tb - T) / Tb * S * w) w = (-(Lh / vm)) * (Tb - T) / Tb * S := by
  have hder : HasDerivAt (fun w ↦ 2 * g * S - Lh / vm * (Tb - T) / Tb * S * w) _ w :=
    ((hasDerivAt_id' _).const_mul (Lh / vm * (Tb - T) / Tb * S)).const_sub (2 * g * S)
  rw [hder.deriv]
  ring

/-- If two slits have the loop widths 2k/w1 and 2k/w2, the formula for the freezing constant in terms of the loop widths and the difference in thickness returns k. -/
theorem freezing_constant_from_two_loop_widths (k w1 w2 : ℝ) (hk : 0 < k) (hw1 : 0 < w1) (hw2 : 0 < w2)
    (hne : 2 * (2 * k / w1 - 2 * k / w2) ≠ 0) :
    2 * k / w1 * (2 * k / w2) * (w2 - w1) / (2 * (2 * k / w1 - 2 * k / w2)) = k := by
  grind

/-- If two slits with plate separations w1 + 2·tl and w2 + 2·tl have the loop widths 2k/w1 and 2k/w2, the formula for the wall layer thickness returns tl. -/
theorem wall_layer_from_two_loop_widths (k tl w1 w2 : ℝ) (hk : 0 < k) (htl : 0 < tl) (hw1 : 0 < w1) (hw2 : 0 < w2)
    (hne : 2 * (2 * k / w1 - 2 * k / w2) ≠ 0) :
    (2 * k / w1 * (w1 + 2 * tl) - 2 * k / w2 * (w2 + 2 * tl)) / (2 * (2 * k / w1 - 2 * k / w2)) = tl := by
  grind

/-- The derivative of the calculated freezing constant with respect to the first loop width a, divided by the constant itself, is −b/(a·(a − b)). -/
theorem freezing_constant_rel_deriv_first_loop_width (a b p q fK : ℝ) (ha : 0 < a) (hb : 0 < b) (hp : 0 < p) (hq : 0 < q)
    (hne : 2 * (a - b) ≠ 0) (hne1 : fK ≠ 0) (hne2 : a * (a - b) ≠ 0)
    (efK : fK = a * b * (q - p) / (2 * (a - b))) :
    deriv (fun a ↦ a * b * (q - p) / (2 * (a - b))) a / fK = (-b) / (a * (a - b)) := by
  subst efK
  have hder : HasDerivAt (fun a ↦ a * b * (q - p) / (2 * (a - b))) _ a :=
    (((hasDerivAt_id' _).mul_const b).mul_const (q - p)).fun_div (((hasDerivAt_id' _).sub_const b).const_mul 2) hne
  rw [hder.deriv]
  grind

/-- The derivative of the calculated freezing constant with respect to the second loop width b, divided by the constant itself, is a/(b·(a − b)). -/
theorem freezing_constant_rel_deriv_second_loop_width (a b p q fK : ℝ) (ha : 0 < a) (hb : 0 < b) (hp : 0 < p) (hq : 0 < q)
    (hne : 2 * (a - b) ≠ 0) (hne1 : fK ≠ 0) (hne2 : b * (a - b) ≠ 0)
    (efK : fK = a * b * (q - p) / (2 * (a - b))) :
    deriv (fun b ↦ a * b * (q - p) / (2 * (a - b))) b / fK = a / (b * (a - b)) := by
  subst efK
  have hder : HasDerivAt (fun b ↦ a * b * (q - p) / (2 * (a - b))) _ b :=
    (((hasDerivAt_id' _).const_mul a).mul_const (q - p)).fun_div (((hasDerivAt_id' _).const_sub a).const_mul 2) hne
  rw [hder.deriv]
  grind

/-- The derivative of the calculated freezing constant with respect to the second plate separation q, divided by the constant itself, is 1/(q − p). -/
theorem freezing_constant_rel_deriv_second_separation (a b p q fK : ℝ) (ha : 0 < a) (hb : 0 < b) (hp : 0 < p) (hq : 0 < q)
    (hne : 2 * (a - b) ≠ 0) (hne1 : fK ≠ 0) (hne2 : q - p ≠ 0)
    (efK : fK = a * b * (q - p) / (2 * (a - b))) :
    deriv (fun q ↦ a * b * (q - p) / (2 * (a - b))) q / fK = 1 / (q - p) := by
  subst efK
  have hder : HasDerivAt (fun q ↦ a * b * (q - p) / (2 * (a - b))) _ q :=
    (((hasDerivAt_id' _).sub_const p).const_mul (a * b)).div_const (2 * (a - b))
  rw [hder.deriv]
  grind

/-- The derivative of the calculated freezing constant with respect to the first plate separation p, divided by the constant itself, is −1/(q − p). -/
theorem freezing_constant_rel_deriv_first_separation (a b p q fK : ℝ) (ha : 0 < a) (hb : 0 < b) (hp : 0 < p) (hq : 0 < q)
    (hne : 2 * (a - b) ≠ 0) (hne1 : fK ≠ 0) (hne2 : q - p ≠ 0)
    (efK : fK = a * b * (q - p) / (2 * (a - b))) :
    deriv (fun p ↦ a * b * (q - p) / (2 * (a - b))) p / fK = (-1) / (q - p) := by
  subst efK
  have hder : HasDerivAt (fun p ↦ a * b * (q - p) / (2 * (a - b))) _ p :=
    (((hasDerivAt_id' _).const_sub q).const_mul (a * b)).div_const (2 * (a - b))
  rw [hder.deriv]
  grind

/-- The derivative of the calculated wall layer thickness (a·p − b·q)/(2·(a − b)) with respect to the first loop width a is b·(q − p)/(2·(a − b)²). -/
theorem wall_layer_deriv_first_loop_width (a b p q : ℝ) (ha : 0 < a) (hb : 0 < b) (hp : 0 < p) (hq : 0 < q) (hne : 2 * (a - b) ≠ 0)
    (hne1 : 2 * (a - b) ^ 2 ≠ 0) :
    deriv (fun a ↦ (a * p - b * q) / (2 * (a - b))) a = b * (q - p) / (2 * (a - b) ^ 2) := by
  have hder : HasDerivAt (fun a ↦ (a * p - b * q) / (2 * (a - b))) _ a :=
    (((hasDerivAt_id' _).mul_const p).sub_const (b * q)).fun_div (((hasDerivAt_id' _).sub_const b).const_mul 2) hne
  rw [hder.deriv]
  field_simp
  ring

end FreezingAndMeltingInPoresCore
